import Mathlib

/-!
# Flat-band voltage compensation by two dipole formers sharing interface sites

Two dipole formers in a cap share equivalent interface sites in a gate oxide stack. Each occupied site adds a fixed neutral charge distribution, independently of the others; permittivities and thicknesses stay unchanged. The resulting flat-band voltage shift, capped minus uncapped, is taken as given: net = th·((1−x)·d1 + x·d2). Here th is the coverage (fraction of sites occupied), x the fraction of occupied sites holding former 2, and d1, d2 each former's full-coverage shift. The compensation composition is xs = d1/(d1−d2).

Samples holding only former 1 or 2 have coverages th1, th2; when fully covered, their flat-band voltages are v1, v2. An uncapped reference has flat-band voltage vr, and xv = (v1−vr)/(v1−v2) is the inferred composition. The fixed fractions of supplied atoms of formers 1 and 2 that reach a site are e1, e2.
-/

open Real

namespace FlatBandVoltageCompensationByTwo

/-- At fixed coverage, the derivative of the flat-band shift with respect to the composition x is th·(d2 − d1). -/
theorem shift_slope_in_composition (d1 d2 x th : ℝ) (hx : 0 < x) (hth : 0 < th) :
    deriv (fun x ↦ th * ((1 - x) * d1 + x * d2)) x = th * (d2 - d1) := by
  have hder : HasDerivAt (fun x ↦ th * ((1 - x) * d1 + x * d2)) _ x :=
    ((((hasDerivAt_id' _).const_sub 1).mul_const d1).fun_add ((hasDerivAt_id' _).mul_const d2)).const_mul th
  rw [hder.deriv]
  ring

/-- For d1 ≠ d2, the contributions (1 − xs)·d1 and xs·d2 of the two formers at the compensation composition are equal and opposite. -/
theorem contributions_cancel_at_compensation (d1 d2 xs : ℝ) (hne : d1 - d2 ≠ 0) (exs : xs = d1 / (d1 - d2)) :
    (1 - xs) * d1 = -(xs * d2) := by
  subst exs
  field_simp
  ring

/-- For d1 ≠ d2, the product of the two formers' fractions xs and 1 − xs at compensation is −d1·d2/(d1 − d2)². -/
theorem product_of_fractions_at_compensation (d1 d2 xs : ℝ) (hne : d1 - d2 ≠ 0) (hne1 : (d1 - d2) ^ 2 ≠ 0) (exs : xs = d1 / (d1 - d2)) :
    xs * (1 - xs) = (-d1) * d2 / (d1 - d2) ^ 2 := by
  subst exs
  field_simp
  ring

/-- For d1 ≠ d2, the flat-band shift equals th·(d2 − d1) times the departure x − xs from the compensation composition. -/
theorem shift_proportional_to_offset_from_compensation (d1 d2 x th net xs : ℝ) (hx : 0 < x) (hth : 0 < th) (hne : d1 - d2 ≠ 0)
    (enet : net = th * ((1 - x) * d1 + x * d2)) (exs : xs = d1 / (d1 - d2)) :
    net = th * (d2 - d1) * (x - xs) := by
  subst exs enet
  field_simp
  ring

/-- With the shifts S1 = th1·d1 and S2 = th2·d2 of two single-former samples, the ratio th2·S1/(th2·S1 − th1·S2) equals the compensation composition, provided the denominators are nonzero. -/
theorem compensation_from_partially_covered_samples (d1 d2 th1 th2 xs : ℝ) (hth1 : 0 < th1) (hth2 : 0 < th2) (hne : d1 - d2 ≠ 0)
    (hne1 : th2 * (th1 * d1) - th1 * (th2 * d2) ≠ 0) (exs : xs = d1 / (d1 - d2)) :
    th2 * (th1 * d1) / (th2 * (th1 * d1) - th1 * (th2 * d2)) = xs := by
  subst exs
  field_simp

/-- For v1 ≠ v2, the compensation formula evaluated with the full-coverage shifts v1 − vr and v2 − vr gives the inferred composition xv. -/
theorem compensation_from_three_flat_band_voltages (v1 v2 vr xv : ℝ) (hne : v1 - v2 ≠ 0) (hne1 : v1 - vr - (v2 - vr) ≠ 0)
    (exv : xv = (v1 - vr) / (v1 - v2)) :
    (v1 - vr) / (v1 - vr - (v2 - vr)) = xv := by
  subst exv
  ring

/-- For v1 ≠ v2, the derivative of the inferred composition with respect to v1 is (1 − xv)/(v1 − v2). -/
theorem inferred_composition_sensitivity_to_former_one_voltage (v1 v2 vr xv : ℝ) (hne : v1 - v2 ≠ 0) (exv : xv = (v1 - vr) / (v1 - v2)) :
    deriv (fun v1 ↦ (v1 - vr) / (v1 - v2)) v1 = (1 - xv) / (v1 - v2) := by
  subst exv
  have hder : HasDerivAt (fun v1 ↦ (v1 - vr) / (v1 - v2)) _ v1 :=
    ((hasDerivAt_id' _).sub_const vr).fun_div ((hasDerivAt_id' _).sub_const v2) hne
  rw [hder.deriv]
  field_simp

/-- For v1 ≠ v2, the derivative of the inferred composition with respect to v2 is xv/(v1 − v2). -/
theorem inferred_composition_sensitivity_to_former_two_voltage (v1 v2 vr xv : ℝ) (hne : v1 - v2 ≠ 0) (exv : xv = (v1 - vr) / (v1 - v2)) :
    deriv (fun v2 ↦ (v1 - vr) / (v1 - v2)) v2 = xv / (v1 - v2) := by
  subst exv
  have hder : HasDerivAt (fun v2 ↦ (v1 - vr) / (v1 - v2)) _ v2 :=
    (hasDerivAt_const _ (v1 - vr)).fun_div ((hasDerivAt_id' _).const_sub v1) hne
  rw [hder.deriv]
  field_simp
  ring

/-- For v1 ≠ v2, the squared derivatives of the inferred composition with respect to v1, v2 and vr sum to (1 + xv² + (1 − xv)²)/(v1 − v2)². -/
theorem sum_of_squared_voltage_sensitivities (v1 v2 vr xv : ℝ) (hne : v1 - v2 ≠ 0) (hne1 : (v1 - v2) ^ 2 ≠ 0)
    (exv : xv = (v1 - vr) / (v1 - v2)) :
    (deriv (fun v1 ↦ (v1 - vr) / (v1 - v2)) v1) ^ 2 + (deriv (fun v2 ↦ (v1 - vr) / (v1 - v2)) v2) ^ 2 + (deriv (fun vr ↦ (v1 - vr) / (v1 - v2)) vr) ^ 2 = (1 + xv ^ 2 + (1 - xv) ^ 2) / (v1 - v2) ^ 2 := by
  subst exv
  have hder1 : HasDerivAt (fun v1 ↦ (v1 - vr) / (v1 - v2)) _ v1 :=
    ((hasDerivAt_id' _).sub_const vr).fun_div ((hasDerivAt_id' _).sub_const v2) hne
  have hder2 : HasDerivAt (fun v2 ↦ (v1 - vr) / (v1 - v2)) _ v2 :=
    (hasDerivAt_const _ (v1 - vr)).fun_div ((hasDerivAt_id' _).const_sub v1) hne
  have hder3 : HasDerivAt (fun vr ↦ (v1 - vr) / (v1 - v2)) _ vr :=
    ((hasDerivAt_id' _).const_sub v1).div_const (v1 - v2)
  rw [hder1.deriv, hder2.deriv, hder3.deriv]
  field_simp
  ring

/-- The squares of the two formers' fractions x and 1 − x of the occupied sites sum to 1 − 2x(1 − x). -/
theorem sum_of_squared_site_fractions (x : ℝ) (hx : 0 < x) :
    x ^ 2 + (1 - x) ^ 2 = 1 - 2 * x * (1 - x) := by
  ring

/-- If former 2 makes up the fraction y = e1·d1/(e1·d1 − e2·d2) of the supplied atoms, its fraction of the occupied sites, e2·y/(e1·(1 − y) + e2·y), equals the compensation composition, provided the denominators are nonzero. -/
theorem supplied_fraction_yields_compensation_composition (e1 e2 d1 d2 xs : ℝ) (he1 : 0 < e1) (he2 : 0 < e2) (hne : d1 - d2 ≠ 0)
    (hne1 : e1 * (1 - e1 * d1 / (e1 * d1 - e2 * d2)) + e2 * (e1 * d1 / (e1 * d1 - e2 * d2)) ≠ 0)
    (hne2 : e1 * d1 - e2 * d2 ≠ 0) (exs : xs = d1 / (d1 - d2)) :
    e2 * (e1 * d1 / (e1 * d1 - e2 * d2)) / (e1 * (1 - e1 * d1 / (e1 * d1 - e2 * d2)) + e2 * (e1 * d1 / (e1 * d1 - e2 * d2))) = xs := by
  subst exs
  grind

end FlatBandVoltageCompensationByTwo
